import Mathlib

/-!
# Desorption by electronic transitions: rates, level populations and adsorbate temperature

A bond to a metal is a harmonic oscillator (coordinate q, mass ms, angular frequency om; hb = ħ) that breaks at level n. Electrons drive steps j→j+1 and j→j−1 at golden-rule rates (j+1)·up and j·dn. The metal and a second electrode have constant densities of states per spin, rho and rhot. The metal's electrons couple through gc·q. In the tunnelling theorem, at zero temperature, gc instead belongs to the tunnelling amplitude wt + gc·q, and ev > hb·om is elementary charge times voltage.

Boltzmann populations (1−x)xʲ, with x = exp(−hb·om/(k_B·T_ads)), have mean quantum number nu = x/(1−x). On an unbounded ladder, dx/dt = (1−x)(up − dn·x). Classically, the adsorbate temperature follows dT_ads/dt = γ(T_el − T_ads), with friction coefficient γ. For the electron temperature pulse T_el = T₀ + ΔT·exp(−t/τ), u = t/τ and lam = γτ.
-/

open Real

namespace DesorptionByElectronicTransitionsRatesLevel

/-- The golden-rule prefactor for electron–hole pairs, including spin and the squared matrix element hb/(2·ms·om), times the quantum hb·om equals the friction coefficient γ = 2π·hb·rho²·gc²/ms. -/
theorem golden_rule_prefactor_times_quantum_eq_friction (rho gc ms om hb : ℝ) (hrho : 0 < rho) (hgc : 0 < gc) (hms : 0 < ms) (hom : 0 < om)
    (hhb : 0 < hb) :
    2 * (2 * π / hb) * rho ^ 2 * gc ^ 2 * hb / (2 * ms * om) * hb * om = 2 * π * hb * rho ^ 2 * gc ^ 2 / ms := by
  field_simp

/-- The golden-rule expression for excitation by a tunnelling electron, with phase space ev − hb·om, equals η·(I/e)·(1 − hb·om/ev). Here η = hb·gc²/(2·ms·om·wt²), and I/e = (4π/hb)·rho·rhot·wt²·ev is the elastic tunnelling rate. -/
theorem tunnelling_excitation_rate_in_terms_of_elastic_current (rho rhot gc wt ms om hb ev : ℝ) (hrho : 0 < rho) (hrhot : 0 < rhot) (hgc : 0 < gc)
    (hwt : 0 < wt) (hms : 0 < ms) (hom : 0 < om) (hhb : 0 < hb) (hev : 0 < ev) :
    4 * π / hb * rho * rhot * gc ^ 2 * hb / (2 * ms * om) * (ev - hb * om) = hb * gc ^ 2 / (2 * ms * om * wt ^ 2) * (4 * π / hb) * rho * rhot * wt ^ 2 * ev * (1 - hb * om / ev) := by
  field_simp

/-- At x = nu/(1+nu), the derivative of the mean quantum number x/(1−x) with respect to x, times the rate of change (1−x)(up − dn·x) of x, equals up·(1+nu) − dn·nu. -/
theorem rate_of_change_of_mean_quantum_number (up dn nu : ℝ) (hup : 0 < up) (hdn : 0 < dn) (hnu : 0 < nu) (hne : 1 - nu / (1 + nu) ≠ 0) :
    deriv (fun x ↦ x / (1 - x)) (nu / (1 + nu)) * (1 - nu / (1 + nu)) * (up - dn * (nu / (1 + nu))) = up * (1 + nu) - dn * nu := by
  have hder : HasDerivAt (fun x ↦ x / (1 - x)) _ (nu / (1 + nu)) :=
    (hasDerivAt_id' _).fun_div ((hasDerivAt_id' _).const_sub 1) (by positivity)
  rw [hder.deriv]
  field_simp
  ring

/-- The expression dn·x + up/x − dn − up, which is the growth rate divided by n of populations proportional to xʲ near the top of the well, equals (1−x)(up − dn·x)/x, the relative rate of change of x. -/
theorem boltzmann_mode_growth_rate_eq_relative_rate_of_x (x up dn : ℝ) (hx : 0 < x) (hup : 0 < up) (hdn : 0 < dn) :
    dn * x + up / x - dn - up = (1 - x) * (up - dn * x) / x := by
  field_simp
  ring

/-- The expression dn·y + up/y, through which the growth rate of populations proportional to yʲ near the top of the well depends on y, has the same value at y = up/(dn·x) as at y = x. -/
theorem second_root_gives_same_growth_rate (x up dn : ℝ) (hx : 0 < x) (hup : 0 < up) (hdn : 0 < dn) :
    dn * (up / (dn * x)) + up / (up / (dn * x)) = dn * x + up / x := by
  field_simp
  ring

/-- For u > 0 and positive lam ≠ 1, the reduced temperature rise θ = (T_ads − T₀)/ΔT given by θ(u) = lam/(lam−1)·(exp(−u) − exp(−lam·u)) satisfies dθ/du = lam·(exp(−u) − θ), the adsorbate temperature equation for the exponential pulse. -/
theorem exponential_pulse_response_solves_temperature_equation (u lam : ℝ) (hu : 0 < u) (hlam : 0 < lam) (hne : lam - 1 ≠ 0) :
    deriv (fun u ↦ lam / (lam - 1) * (exp (-u) - exp ((-lam) * u))) u = lam * (exp (-u) - lam / (lam - 1) * (exp (-u) - exp ((-lam) * u))) := by
  have hder : HasDerivAt (fun u ↦ lam / (lam - 1) * (exp (-u) - exp ((-lam) * u))) _ u :=
    ((hasDerivAt_id' _).fun_neg.exp.fun_sub ((hasDerivAt_id' _).const_mul (-lam)).exp).const_mul (lam / (lam - 1))
  rw [hder.deriv]
  field_simp
  ring

end DesorptionByElectronicTransitionsRatesLevel
